import Mathlib

/-!
# Charge transfer to a DRAM bitline: gate overdrive and the subthreshold tail

An n-channel transistor with fixed gate voltage vg and saturated drain charges a DRAM bitline (its source, with voltage v and constant capacitance cc). Voltages are measured from the body. The threshold is vt0 + (n − 1)·v, with constant slope factor n; ph = kT/q is the thermal voltage, and V_P = (vg − vt0)/n. With x = (V_P − v)/ph, the assumed current is I_T·(1 + x/2)² above threshold and I_T·exp(x) below.

A bitline starting at v0 ≥ V_P with current i0 has voltage v0 + ph·log(1 + i0·t/(cc·ph)) at time t; t0 = cc·ph/i0. Of a small initial difference between two such bitlines, the fraction 1/(1 + t/t0) remains, to first order.

The high data state starts at V_P and the low state at V_P − u·ph. The latter reaches V_P at time (2u/(2 + u))·cc·ph/I_T.
-/

open Real

namespace ChargeTransferToADramBitline

/-- With the threshold vt0 + (n − 1)·v, the gate overdrive equals n·(V_P − v), where V_P = (vg − vt0)/n. -/
theorem gate_overdrive_with_linear_body_effect (vg vt0 v n : ℝ) (hvg : 0 < vg) (hvt0 : 0 < vt0) (hv : 0 < v) (hn : 0 < n) :
    vg - v - (vt0 + (n - 1) * v) = n * ((vg - vt0) / n - v) := by
  field_simp
  ring

/-- For the bitline voltage v0 + ph·log(1 + i0·t/(cc·ph)), the charging current, cc times the time derivative of the voltage, equals i0/(1 + t·i0/(cc·ph)) at every t > 0. -/
theorem charging_current_of_logarithmic_bitline_voltage (t ph v0 i0 cc : ℝ) (ht : 0 < t) (hph : 0 < ph) (hv0 : 0 < v0) (hi0 : 0 < i0)
    (hcc : 0 < cc) :
    cc * deriv (fun t ↦ v0 + ph * log (1 + i0 * t / (cc * ph))) t = i0 / (1 + t * i0 / (cc * ph)) := by
  have hder : HasDerivAt (fun t ↦ v0 + ph * log (1 + i0 * t / (cc * ph))) _ t :=
    ((((((hasDerivAt_id' _).const_mul i0).div_const (cc * ph)).const_add 1).log (by positivity)).const_mul ph).const_add v0
  rw [hder.deriv]
  field_simp

/-- The time derivative of the remaining fraction 1/(1 + t/t0) is minus that fraction divided by t0 + t. Its instantaneous time constant is thus t0 + t. -/
theorem remaining_fraction_decays_with_time_constant_t0_plus_t (t t0 : ℝ) (ht : 0 < t) (ht0 : 0 < t0) :
    deriv (fun t ↦ 1 / (1 + t / t0)) t = (-(1 / (1 + t / t0))) / (t0 + t) := by
  have hder : HasDerivAt (fun t ↦ 1 / (1 + t / t0)) _ t :=
    (hasDerivAt_const _ 1).fun_div (((hasDerivAt_id' _).div_const t0).const_add 1) (by positivity)
  rw [hder.deriv]
  field_simp
  ring

/-- The expression log(1 + 2u/(2 + u)), which is the bitline difference between the two states in units of ph when the low state reaches zero overdrive, equals log((2 + 3u)/(2 + u)). -/
theorem residual_at_zero_overdrive_as_log_of_ratio (u : ℝ) (hu : 0 < u) :
    log (1 + 2 * u / (2 + u)) = log ((2 + 3 * u) / (2 + u)) := by
  field_simp
  ring

end ChargeTransferToADramBitline
